import Mathlib

/-!
# Slope resistance of the drain extension and channel conductances in a lateral power MOSFET

An n-channel lateral power MOSFET is modelled as a square-law channel in series with a lightly doped drain extension.

The extension has a fixed mobile charge per unit length, and its carriers approach a limiting speed in a high uniform field. At current y the voltage across it is r·y/(1 − y/s), where r is its resistance in the limit of low current and s is the current at the limiting carrier speed.

The channel has the internal gate-source voltage vv, the internal drain-source voltage uu, the threshold voltage vth and the gain factor bb (current per voltage squared). For uu < vv − vth, the model gives its current as bb·((vv − vth)·uu − uu²/2).
-/

open Real

namespace SlopeResistanceOfTheDrainExtension

/-- The derivative of the extension voltage with respect to the current y, which is the slope resistance of the extension, equals r/(1 − y/s)². -/
theorem drain_extension_slope_resistance (y s r : ℝ) (hy : 0 < y) (hs : 0 < s) (hr : 0 < r) (hne : 1 - y / s ≠ 0)
    (hne1 : (1 - y / s) ^ 2 ≠ 0) :
    deriv (fun y ↦ r * y / (1 - y / s)) y = r / (1 - y / s) ^ 2 := by
  have hder : HasDerivAt (fun y ↦ r * y / (1 - y / s)) _ y :=
    ((hasDerivAt_id' _).const_mul r).fun_div (((hasDerivAt_id' _).div_const s).const_sub 1) hne
  rw [hder.deriv]
  ring

/-- For the channel current bb·((vv − vth)·uu − uu²/2), the transconductance, i.e. the derivative with respect to the gate-source voltage vv at fixed drain-source voltage uu, is bb·uu. -/
theorem square_law_channel_transconductance (vv uu vth bb : ℝ) (hvv : 0 < vv) (huu : 0 < uu) (hvth : 0 < vth) (hbb : 0 < bb) :
    deriv (fun vv ↦ bb * ((vv - vth) * uu - uu ^ 2 / 2)) vv = bb * uu := by
  have hder : HasDerivAt (fun vv ↦ bb * ((vv - vth) * uu - uu ^ 2 / 2)) _ vv :=
    ((((hasDerivAt_id' _).sub_const vth).mul_const uu).sub_const (uu ^ 2 / 2)).const_mul bb
  rw [hder.deriv]
  ring

/-- For the same expression for the channel current, the output conductance, i.e. the derivative with respect to the drain-source voltage uu at fixed gate-source voltage vv, is bb·(vv − vth − uu). -/
theorem square_law_channel_output_conductance (vv uu vth bb : ℝ) (hvv : 0 < vv) (huu : 0 < uu) (hvth : 0 < vth) (hbb : 0 < bb) :
    deriv (fun uu ↦ bb * ((vv - vth) * uu - uu ^ 2 / 2)) uu = bb * (vv - vth - uu) := by
  have hder : HasDerivAt (fun uu ↦ bb * ((vv - vth) * uu - uu ^ 2 / 2)) _ uu :=
    (((hasDerivAt_id' _).const_mul (vv - vth)).fun_sub (((hasDerivAt_id' _).fun_pow 2).div_const 2)).const_mul bb
  rw [hder.deriv]
  ring

end SlopeResistanceOfTheDrainExtension
